import Mathlib

/-!
# Silicon removal by chlorination with delayed product desorption

Sites on a silicon surface are chlorinated in successive irreversible stages by a flux f of Cl atoms. The finished product blocks its site until it desorbs at the rate 1/t, which exposes one fresh site. Here t is the mean residence time of the product, n the number of sites per area, and q the sum of the reciprocal reactive cross sections of all stages, which do not depend on f. The steady removal rate, in Si atoms per area and time, is taken to be n·f/(q + f·t); with prompt desorption it is n·f/q. The ratio x = f·t/q compares the residence time with the mean total chlorination time q/f, and the removal rate relative to its prompt-desorption value is 1/(1 + x).
-/

open Real

namespace SiliconRemovalByChlorinationWithDelayed

/-- The first-order change of the removal rate due to a residence time t, that is, t times the derivative of the rate with respect to residence time at zero, is −n·f²·t/q². -/
theorem first_order_change_of_removal_rate_in_residence_time (f t q n : ℝ) (hf : 0 < f) (ht : 0 < t) (hq : 0 < q) (hn : 0 < n) (hne : q + f * 0 ≠ 0) :
    t * deriv (fun t ↦ n * f / (q + f * t)) 0 = (-n) * f ^ 2 * t / q ^ 2 := by
  have hder : HasDerivAt (fun t ↦ n * f / (q + f * t)) _ 0 :=
    (hasDerivAt_const _ (n * f)).fun_div (((hasDerivAt_id' _).const_mul f).const_add q) (by positivity)
  rw [hder.deriv]
  ring

/-- The relative removal rate 1/(1 + x) exceeds its first-order approximation 1 − x by exactly x²/(1 + x). -/
theorem remainder_of_relative_removal_rate_beyond_first_order (x : ℝ) (hx : 0 < x) :
    1 / (1 + x) - (1 - x) = x ^ 2 / (1 + x) := by
  field_simp
  ring

/-- At the Cl flux q/t, the removal rate is n/(2·t). -/
theorem removal_rate_at_flux_q_div_t (t q n : ℝ) (ht : 0 < t) (hq : 0 < q) (hn : 0 < n) :
    n * (q / t) / (q + q / t * t) = n / (2 * t) := by
  field_simp
  ring

end SiliconRemovalByChlorinationWithDelayed
